import Mathlib

/-!
# Lifetime gain from detrapping under fast gate pulses: a wrong DC reference and its repair

Electron traps in a transistor's gate oxide have occupancy f. Square gate pulses have period T and duty D. With the gate on there is only capture, df/dt = (1 − f)/tc; with it off, only emission, df/dt = −f/te. Here tc and te are the capture and emission times. Damage grows at a rate proportional to f during on-time only; breakdown occurs at a fixed damage. Neglecting start-up, the gain in on-time lifetime over DC stress is the DC occupancy divided by the pulsed occupancy averaged over on-time.

fAC is this average for fast pulses. The correct DC occupancy is 1, giving the gain G. fDCw is a wrong DC occupancy, which includes emission while the gate is on; Gw is the resulting wrong gain. t is the time since a pulse or pause began, and u the occupancy at its beginning.
-/

open Real

namespace LifetimeGainFromDetrappingUnderFast

/-- The fast-pulse occupancy fAC = D·te/(D·te + (1 − D)·tc) balances capture during the pulse, D(1 − fAC)/tc, against emission during the pause, (1 − D)·fAC/te. -/
theorem fast_pulse_occupancy_balances_capture_and_emission (tc te D fAC : ℝ) (htc : 0 < tc) (hte : 0 < te) (hD : 0 < D)
    (hne : D * te + (1 - D) * tc ≠ 0) (efAC : fAC = D * te / (D * te + (1 - D) * tc)) :
    D * (1 - fAC) / tc = (1 - D) * fAC / te := by
  subst efAC
  field_simp
  ring

/-- The wrong DC occupancy fDCw = te/(tc + te) makes the capture rate (1 − fDCw)/tc equal to the emission rate fDCw/te. -/
theorem wrong_dc_occupancy_balances_capture_and_emission (tc te fDCw : ℝ) (htc : 0 < tc) (hte : 0 < te) (efDCw : fDCw = te / (tc + te)) :
    (1 - fDCw) / tc = fDCw / te := by
  subst efDCw
  field_simp
  ring

/-- The wrong DC occupancy divided by the fast-pulse occupancy is the wrong gain Gw = (D·te + (1 − D)·tc)/(D(tc + te)). -/
theorem wrong_gain_eq_occupancy_ratio (tc te D Gw fAC fDCw : ℝ) (htc : 0 < tc) (hte : 0 < te) (hD : 0 < D)
    (hne : D * te + (1 - D) * tc ≠ 0) (hne1 : fAC ≠ 0)
    (eGw : Gw = (D * te + (1 - D) * tc) / (D * (tc + te)))
    (efAC : fAC = D * te / (D * te + (1 - D) * tc)) (efDCw : fDCw = te / (tc + te)) :
    fDCw / fAC = Gw := by
  subst efDCw efAC eGw
  field_simp

/-- At D = 1/2 the wrong gain equals 1 for any positive capture and emission times. -/
theorem wrong_gain_eq_one_at_half_duty (tc te : ℝ) (htc : 0 < tc) (hte : 0 < te) :
    (1 / 2 * te + (1 - 1 / 2) * tc) / (1 / 2 * (tc + te)) = 1 := by
  field_simp
  ring

/-- At D = 1, which is DC stress, the wrong gain equals te/(tc + te). -/
theorem wrong_gain_at_full_duty (tc te : ℝ) (htc : 0 < tc) (hte : 0 < te) :
    (1 * te + (1 - 1) * tc) / (1 * (tc + te)) = te / (tc + te) := by
  ring

/-- The wrong gain satisfies Gw − 1 = (1 − 2D)·tc/(D(tc + te)). -/
theorem wrong_gain_minus_one (tc te D Gw : ℝ) (htc : 0 < tc) (hte : 0 < te) (hD : 0 < D)
    (eGw : Gw = (D * te + (1 - D) * tc) / (D * (tc + te))) :
    Gw - 1 = (1 - 2 * D) * tc / (D * (tc + te)) := by
  subst eGw
  field_simp
  ring

/-- The fast-pulse occupancy at D = 1/2 equals the wrong DC occupancy fDCw. -/
theorem half_duty_occupancy_eq_wrong_dc_occupancy (tc te fDCw : ℝ) (htc : 0 < tc) (hte : 0 < te) (hne : 1 / 2 * te + (1 - 1 / 2) * tc ≠ 0)
    (efDCw : fDCw = te / (tc + te)) :
    1 / 2 * te / (1 / 2 * te + (1 - 1 / 2) * tc) = fDCw := by
  subst efDCw
  field_simp
  ring

/-- The occupancy during a pulse, f(t) = 1 − (1 − u)·exp(−t/tc), satisfies the capture equation df/dt = (1 − f)/tc. -/
theorem pulse_occupancy_solves_capture_equation (tc t u : ℝ) (htc : 0 < tc) (ht : 0 < t) (hu : 0 < u) :
    deriv (fun t ↦ 1 - (1 - u) * exp ((-t) / tc)) t = (1 - (1 - (1 - u) * exp ((-t) / tc))) / tc := by
  have hder : HasDerivAt (fun t ↦ 1 - (1 - u) * exp ((-t) / tc)) _ t :=
    (((hasDerivAt_id' _).fun_neg.div_const tc).exp.const_mul (1 - u)).const_sub 1
  rw [hder.deriv]
  ring

/-- The occupancy during a pause, f(t) = u·exp(−t/te), satisfies the emission equation df/dt = −f/te. -/
theorem pause_occupancy_solves_emission_equation (te t u : ℝ) (hte : 0 < te) (ht : 0 < t) (hu : 0 < u) :
    deriv (fun t ↦ u * exp ((-t) / te)) t = (-u) * exp ((-t) / te) / te := by
  have hder : HasDerivAt (fun t ↦ u * exp ((-t) / te)) _ t :=
    ((hasDerivAt_id' _).fun_neg.div_const te).exp.const_mul u
  rw [hder.deriv]
  ring

/-- With the scaled pulse duration x = D·T/tc and the scaled pause duration y = (1 − D)·T/te, the ratio x/(x + y) equals the fast-pulse occupancy fAC. -/
theorem scaled_duration_ratio_eq_fast_pulse_occupancy (tc te T D fAC : ℝ) (htc : 0 < tc) (hte : 0 < te) (hT : 0 < T) (hD : 0 < D)
    (hne : D * te + (1 - D) * tc ≠ 0) (hne1 : D * T / tc + (1 - D) * T / te ≠ 0)
    (efAC : fAC = D * te / (D * te + (1 - D) * tc)) :
    D * T / tc / (D * T / tc + (1 - D) * T / te) = fAC := by
  subst efAC
  field_simp

/-- The correct DC occupancy 1 divided by the fast-pulse occupancy fAC is the gain G = 1 + (1 − D)·tc/(D·te). -/
theorem correct_gain_eq_inverse_fast_pulse_occupancy (tc te D G fAC : ℝ) (htc : 0 < tc) (hte : 0 < te) (hD : 0 < D)
    (hne : D * te + (1 - D) * tc ≠ 0) (hne1 : fAC ≠ 0) (eG : G = 1 + (1 - D) * tc / (D * te))
    (efAC : fAC = D * te / (D * te + (1 - D) * tc)) :
    1 / fAC = G := by
  subst efAC eG
  field_simp

/-- At D = 1, which is DC stress, the correct gain equals 1. -/
theorem correct_gain_eq_one_at_full_duty (tc te : ℝ) (htc : 0 < tc) (hte : 0 < te) :
    1 + (1 - 1) * tc / (1 * te) = 1 := by
  ring

end LifetimeGainFromDetrappingUnderFast
